import Mathlib

/-!
# Sensitivity of the consumed-thickness ratio of a thermal film to density and composition

The surface layer of a planar elemental substrate reacts with a gas and turns into a film. Layer and film are uniform slabs with the same footprint area. Every host atom (atom of the substrate element) of the consumed layer stays in the film, and the film has no host atoms from another source.

The mass of one host atom is mh, and mx is the mass of one atom of the element taken up from the gas. The film holds p atoms of that element per host atom, and Mfilm = mh + p·mx is the film mass per host atom. The mass densities of substrate and film are ds and df. The thickness of substrate consumed divided by the thickness of the film is then (mh/ds)/((mh + p·mx)/df), called the thickness ratio below; log is the natural logarithm.
-/

open Real

namespace SensitivityOfTheConsumedThicknessRatio

/-- The derivative of the logarithm of the thickness ratio with respect to the film density, at fixed substrate density and film composition, is 1/df. -/
theorem deriv_log_thickness_ratio_wrt_film_density (mh mx ds df p : ℝ) (hmh : 0 < mh) (hmx : 0 < mx) (hds : 0 < ds) (hdf : 0 < df)
    (hp : 0 < p) :
    deriv (fun df ↦ log (mh / ds / ((mh + p * mx) / df))) df = 1 / df := by
  have hder : HasDerivAt (fun df ↦ log (mh / ds / ((mh + p * mx) / df))) _ df :=
    ((hasDerivAt_const _ (mh / ds)).fun_div ((hasDerivAt_const _ (mh + p * mx)).fun_div (hasDerivAt_id' _) (by positivity)) (by positivity)).log (by positivity)
  rw [hder.deriv]
  field_simp
  ring

/-- The derivative of the logarithm of the thickness ratio with respect to the substrate density, at fixed film density and composition, is −1/ds. -/
theorem deriv_log_thickness_ratio_wrt_substrate_density (mh mx ds df p : ℝ) (hmh : 0 < mh) (hmx : 0 < mx) (hds : 0 < ds) (hdf : 0 < df)
    (hp : 0 < p) :
    deriv (fun ds ↦ log (mh / ds / ((mh + p * mx) / df))) ds = (-1) / ds := by
  have hder : HasDerivAt (fun ds ↦ log (mh / ds / ((mh + p * mx) / df))) _ ds :=
    (((hasDerivAt_const _ mh).fun_div (hasDerivAt_id' _) (by positivity)).div_const ((mh + p * mx) / df)).log (by positivity)
  rw [hder.deriv]
  field_simp
  ring

/-- The derivative of the logarithm of the thickness ratio with respect to p, the number of atoms taken up per host atom, is −mx/Mfilm at fixed densities. -/
theorem deriv_log_thickness_ratio_wrt_composition (mh mx ds df p Mfilm : ℝ) (hmh : 0 < mh) (hmx : 0 < mx) (hds : 0 < ds) (hdf : 0 < df)
    (hp : 0 < p) (eMfilm : Mfilm = mh + p * mx) :
    deriv (fun p ↦ log (mh / ds / ((mh + p * mx) / df))) p = (-mx) / Mfilm := by
  subst eMfilm
  have hder : HasDerivAt (fun p ↦ log (mh / ds / ((mh + p * mx) / df))) _ p :=
    ((hasDerivAt_const _ (mh / ds)).fun_div ((((hasDerivAt_id' _).mul_const mx).const_add mh).div_const df) (by positivity)).log (by positivity)
  rw [hder.deriv]
  field_simp
  ring

end SensitivityOfTheConsumedThicknessRatio
